import Mathlib

/-!
# Window averaging of a transistor's recovering on-resistance

After a stress pulse ending at time t = 0, a transistor's excess on-resistance is taken to decay exponentially with time constant tau. A measurement waits for a dead time and then averages uniformly over a window of length tw. The reading equals the instantaneous excess at an effective sampling time, which precedes the window centre by tau·ln(sinh z / z), where z = tw/(2·tau). The estimate ln(sinh z / z) < z²/6, not proved here, bounds this shift.

In a channel model with constant mobility, trapped charge uniformly depletes a fraction u = et·exp(−t/tau) of the electron sheet density, where et is the depleted fraction at t = 0, physically between 0 and 1. The excess resistance is then the recovered channel resistance times u/(1 − u), which gives the exponential decay to first order in u.
-/

open Real

namespace WindowAveragingOfATransistorS

/-- For positive tau and tw, the expression tau·z²/6 with z = tw/(2·tau), which serves as the bound on the shift of the effective sampling time from the window centre, equals tw²/(24·tau). -/
theorem sampling_time_shift_bound_in_terms_of_window_length (tau tw : ℝ) (htau : 0 < tau) (htw : 0 < tw) :
    tau * (tw / (2 * tau)) ^ 2 / 6 = tw ^ 2 / (24 * tau) := by
  field_simp
  ring

/-- For positive t, tau and et, and a depleted fraction u = et·exp(−t/tau) different from 1, the derivative of tau·log(1 − u) with respect to t is u/(1 − u), the excess resistance in units of the recovered channel resistance. -/
theorem antiderivative_of_relative_excess_channel_resistance (t tau et : ℝ) (ht : 0 < t) (htau : 0 < tau) (het : 0 < et)
    (hne : 1 - et * exp ((-t) / tau) ≠ 0) :
    deriv (fun t ↦ tau * log (1 - et * exp ((-t) / tau))) t = et * exp ((-t) / tau) / (1 - et * exp ((-t) / tau)) := by
  have hder : HasDerivAt (fun t ↦ tau * log (1 - et * exp ((-t) / tau))) _ t :=
    (((((hasDerivAt_id' _).fun_neg.div_const tau).exp.const_mul et).const_sub 1).log hne).const_mul tau
  rw [hder.deriv]
  field_simp

end WindowAveragingOfATransistorS
